import Mathlib

/-!
# Share of conduction electrons in the Γ valley of strained germanium

Strained germanium is modelled with one conduction-band valley at Γ and four equivalent L valleys, all parabolic and three-dimensional. The electrons are independent and share one temperature T and chemical potential μ. A state of energy E has the Fermi–Dirac occupation y/(1 + y), where y = exp((μ − E)/(k_B T)) is its Boltzmann occupation. For nondegenerate electrons the Boltzmann occupation is used, and the fraction of electrons in the Γ valley is f = 1/(1 + Rs·exp(d/th)). Here th = k_B T is the thermal energy, and d = E_Γ − E_L is the separation of the valley minima, positive when Γ lies above L. Rs = 4(m_L/m_Γ)^(3/2) is the ratio of the effective density of states of all four L valleys to that of Γ, with m_L and m_Γ the density-of-states masses of a single L valley and of the Γ valley.
-/

open Real

namespace ShareOfConductionElectronsInThe

/-- For y > 0, the Boltzmann occupation y exceeds the Fermi–Dirac occupation y/(1 + y) by exactly y²/(1 + y). -/
theorem boltzmann_minus_fermi_dirac_occupation (y : ℝ) (hy : 0 < y) :
    y - y / (1 + y) = y ^ 2 / (1 + y) := by
  field_simp
  ring

/-- At fixed positive thermal energy th and fixed positive ratio Rs, the derivative of the nondegenerate Γ fraction f = 1/(1 + Rs·exp(d/th)) with respect to the valley separation d is −f(1 − f)/th. -/
theorem deriv_gamma_fraction_wrt_valley_separation (th Rs d : ℝ) (hth : 0 < th) (hRs : 0 < Rs) :
    deriv (fun d ↦ 1 / (1 + Rs * exp (d / th))) d = (-(1 / (1 + Rs * exp (d / th)))) * (1 - 1 / (1 + Rs * exp (d / th))) / th := by
  have hder : HasDerivAt (fun d ↦ 1 / (1 + Rs * exp (d / th))) _ d :=
    (hasDerivAt_const _ 1).fun_div ((((hasDerivAt_id' _).div_const th).exp.const_mul Rs).const_add 1) (by positivity)
  rw [hder.deriv]
  field_simp
  ring

end ShareOfConductionElectronsInThe
